import Mathlib

/-!
# Apparent efficiency of a copper anode dissolving as Cu(I) and Cu(II)

A copper anode dissolves in an acetonitrile-water sulfate solution. Every atom lost is in solution as Cu(I) or Cu(II), all the charge passed comes from copper changing its oxidation state, and no oxidant is supplied from outside. The apparent efficiency is the mass loss divided by the mass loss computed from the charge with two electrons per atom. It equals 2/(2 − x), where x is the fraction of the lost atoms present as Cu(I) at the end of the run.

Of the atoms that first leave electrochemically, w is the fraction leaving as Cu(I). A reaction without external current may follow. In disproportionation, a fraction r of this Cu(I) turns into Cu(II) and copper metal that adheres to the anode. In attack by Cu(II), a fraction u of the Cu(II) first formed reacts with the anode, each ion and one metal atom giving two Cu(I).
-/

open Real

namespace ApparentEfficiencyOfACopperAnode

/-- The derivative of the apparent efficiency 2/(2 − x) with respect to the Cu(I) fraction x is 2/(2 − x)². -/
theorem deriv_efficiency_wrt_cuprous_fraction (x : ℝ) (hx : 0 < x) (hne : 2 - x ≠ 0) (hne1 : (2 - x) ^ 2 ≠ 0) :
    deriv (fun x ↦ 2 / (2 - x)) x = 2 / (2 - x) ^ 2 := by
  have hder : HasDerivAt (fun x ↦ 2 / (2 - x)) _ x :=
    (hasDerivAt_const _ 2).fun_div ((hasDerivAt_id' _).const_sub 2) hne
  rw [hder.deriv]
  ring

/-- The expression 1 + x minus the apparent efficiency 2/(2 − x) equals x(1 − x)/(2 − x). -/
theorem one_add_cuprous_fraction_sub_efficiency (x : ℝ) (hx : 0 < x) (hne : 2 - x ≠ 0) :
    1 + x - 2 / (2 - x) = x * (1 - x) / (2 - x) := by
  field_simp
  ring

/-- For the final Cu(I) fraction x = w(1 − r)/(1 − rw/2) left by disproportionation, the apparent efficiency 2/(2 − x) equals (2 − rw)/(2 − w). -/
theorem efficiency_after_disproportionation (w r : ℝ) (hw : 0 < w) (hr : 0 < r) (hne : 2 - w * (1 - r) / (1 - r * w / 2) ≠ 0)
    (hne1 : 1 - r * w / 2 ≠ 0) (hne2 : 2 - w ≠ 0) :
    2 / (2 - w * (1 - r) / (1 - r * w / 2)) = (2 - r * w) / (2 - w) := by
  grind

/-- For the final Cu(I) fraction x = [w + 2u(1 − w)]/[1 + u(1 − w)] left by the attack of Cu(II) on the anode, the apparent efficiency 2/(2 − x) equals 2[1 + u(1 − w)]/(2 − w). -/
theorem efficiency_after_cupric_attack (w u : ℝ) (hw : 0 < w) (hu : 0 < u)
    (hne : 2 - (w + 2 * u * (1 - w)) / (1 + u * (1 - w)) ≠ 0) (hne1 : 1 + u * (1 - w) ≠ 0)
    (hne2 : 2 - w ≠ 0) :
    2 / (2 - (w + 2 * u * (1 - w)) / (1 + u * (1 - w))) = 2 * (1 + u * (1 - w)) / (2 - w) := by
  grind

end ApparentEfficiencyOfACopperAnode
